import Mathlib

/-!
# Silicon self-interstitials injected at a surface: capture by a sink and sensitivity of the steady depth profile

A surface reaction injects self-interstitials into semi-infinite silicon at constant net flux gg. They diffuse with constant diffusivity Dd, recombine at the surface with velocity ks, and are captured in the bulk by dilute, fixed spherical sinks of radius a. "Excess" means concentration above equilibrium.

At distance r from a sink's centre, the steady excess is taken as uu·(1 − a/r), where uu is the excess far from the sink. With capture time τ, the capture length is Ll = √(Dd·τ). The steady excess at depth x is taken as u∞ = gg·exp(−x/Ll)/(ks + Dd/Ll). The fraction of the injected flux captured in the bulk is f = 1/(1 + ks·Ll/Dd). The theorems differentiate these given profiles, with all variables positive; log is the natural logarithm.
-/

open Real

namespace SiliconSelfInterstitialsInjectedAtA

/-- For the excess uu·(1 − a/r) around a sink, the inward diffusion current through a sphere of radius r equals 4π·a·Dd·uu, independent of r. -/
theorem sink_current_independent_of_radius (r a Dd uu : ℝ) (hr : 0 < r) (ha : 0 < a) (hDd : 0 < Dd) (huu : 0 < uu) :
    4 * π * r ^ 2 * Dd * deriv (fun r ↦ uu * (1 - a / r)) r = 4 * π * a * Dd * uu := by
  have hder : HasDerivAt (fun r ↦ uu * (1 - a / r)) _ r :=
    (((hasDerivAt_const _ a).fun_div (hasDerivAt_id' _) (by positivity)).const_sub 1).const_mul uu
  rw [hder.deriv]
  field_simp
  ring

/-- With x, Dd, ks and gg fixed, the logarithmic sensitivity of the steady excess to the capture length, Ll·∂(ln u∞)/∂Ll, equals f + x/Ll: the bulk capture fraction plus the depth in capture lengths. -/
theorem steady_excess_log_sensitivity_to_capture_length (x Dd Ll ks gg : ℝ) (hx : 0 < x) (hDd : 0 < Dd) (hLl : 0 < Ll) (hks : 0 < ks)
    (hgg : 0 < gg) :
    Ll * deriv (fun Ll ↦ log (gg * exp ((-x) / Ll) / (ks + Dd / Ll))) Ll = 1 / (1 + ks * Ll / Dd) + x / Ll := by
  have hder : HasDerivAt (fun Ll ↦ log (gg * exp ((-x) / Ll) / (ks + Dd / Ll))) _ Ll :=
    ((((hasDerivAt_const _ (-x)).fun_div (hasDerivAt_id' _) (by positivity)).exp.const_mul gg).fun_div (((hasDerivAt_const _ Dd).fun_div (hasDerivAt_id' _) (by positivity)).const_add ks) (by positivity)).log (by positivity)
  rw [hder.deriv]
  field_simp
  ring

/-- With x, Dd, Ll and gg fixed, the logarithmic sensitivity of the steady excess to the surface recombination velocity, ks·∂(ln u∞)/∂ks, equals −(1 − f), independent of depth. -/
theorem steady_excess_log_sensitivity_to_surface_recombination (x Dd Ll ks gg : ℝ) (hx : 0 < x) (hDd : 0 < Dd) (hLl : 0 < Ll) (hks : 0 < ks)
    (hgg : 0 < gg) :
    ks * deriv (fun ks ↦ log (gg * exp ((-x) / Ll) / (ks + Dd / Ll))) ks = -(1 - 1 / (1 + ks * Ll / Dd)) := by
  have hder : HasDerivAt (fun ks ↦ log (gg * exp ((-x) / Ll) / (ks + Dd / Ll))) _ ks :=
    ((hasDerivAt_const _ (gg * exp ((-x) / Ll))).fun_div ((hasDerivAt_id' _).add_const (Dd / Ll)) (by positivity)).log (by positivity)
  rw [hder.deriv]
  field_simp
  ring

end SiliconSelfInterstitialsInjectedAtA
